import Mathlib

/-!
# Primitive moments and traceless multipoles: spurious enclosed charge and component count

Outside a set of charges q at distances r from the origin, the multipole expansion of the potential requires traceless moments. Suppose the primitive moments, sums of q times products of coordinates, are wrongly used instead, through rank 4, for a neutral molecule with vanishing odd moments. Averaged over a sphere of radius Rs enclosing the molecule, this potential is k(Ts/(3Rs³) + Ws/(5Rs⁵)), where k = 1/(4πε₀), Ts = Σqr² and Ws = Σqr⁴. By Gauss's law, the enclosed charge is −Rs²/k times the derivative of this average with respect to Rs.

In three dimensions, a symmetric tensor of rank n has (n+1)(n+2)/2 components, and tracelessness removes n(n−1)/2 of them. The averaged potential, Gauss's law and these two counts are premises; the theorems prove the calculus and algebra that follow, with n treated as a real number.
-/

open Real

namespace PrimitiveMomentsAndTracelessMultipolesSpurious

/-- For Rs > 0, −Rs² times the derivative with respect to Rs of Ts/(3Rs³) + Ws/(5Rs⁵), the sphere average of the wrong potential divided by k, equals Ts/Rs² + Ws/Rs⁴. This is the enclosed charge that Gauss's law assigns to that potential. -/
theorem spurious_enclosed_charge_from_averaged_potential (Rs Ts Ws : ℝ) (hRs : 0 < Rs) :
    (-Rs ^ 2) * deriv (fun Rs ↦ Ts / (3 * Rs ^ 3) + Ws / (5 * Rs ^ 5)) Rs = Ts / Rs ^ 2 + Ws / Rs ^ 4 := by
  have hder : HasDerivAt (fun Rs ↦ Ts / (3 * Rs ^ 3) + Ws / (5 * Rs ^ 5)) _ Rs :=
    ((hasDerivAt_const _ Ts).fun_div (((hasDerivAt_id' _).fun_pow 3).const_mul 3) (by positivity)).fun_add ((hasDerivAt_const _ Ws).fun_div (((hasDerivAt_id' _).fun_pow 5).const_mul 5) (by positivity))
  rw [hder.deriv]
  field_simp
  ring

/-- The component count (n+1)(n+2)/2 of a symmetric tensor of rank n, minus the n(n−1)/2 components removed by tracelessness, equals 2n + 1. -/
theorem traceless_component_count_eq_two_n_add_one (n : ℝ) :
    (n + 1) * (n + 2) / 2 - n * (n - 1) / 2 = 2 * n + 1 := by
  ring

end PrimitiveMomentsAndTracelessMultipolesSpurious
